import Mathlib

/-!
# Energy identities for spin flop and saturation in a balanced synthetic antiferromagnet

Two identical ferromagnetic layers (magnetisation M, thickness t, effective anisotropy K > 0), each uniformly magnetised, are coupled antiferromagnetically with strength J > 0 per area. A field H > 0 points along the easy axis, the film normal. The moments are coplanar, at signed angles a and b from this axis. With HK = 2K/(μ₀M) and HJ = 2J/(μ₀Mt), the energy per area divided by μ₀Mt is

e = (HK/2)(sin²a + sin²b) − H(cos a + cos b) + (HJ/2)cos(a − b).

The reduced moment is m = (cos a + cos b)/2. Scissored states have b = −a; gout is their energy e relative to the antiparallel state. HS = HJ − HK, assumed positive where used, is their saturation field. Hup = √(HK(HJ + HK)) is the stability limit of the antiparallel state.
-/

open Real

namespace EnergyIdentitiesForSpinFlopAnd

/-- The derivative of the reduced energy e with respect to the first layer's angle a is HK sin a cos a + H sin a − (HJ/2) sin(a − b). -/
theorem energy_derivative_first_angle (a b HK HJ H : ℝ) (hHK : 0 < HK) (hHJ : 0 < HJ) (hH : 0 < H) :
    deriv (fun a ↦ HK / 2 * ((sin a) ^ 2 + (sin b) ^ 2) - H * (cos a + cos b) + HJ / 2 * cos (a - b)) a = HK * sin a * cos a + H * sin a - HJ / 2 * sin (a - b) := by
  have hder : HasDerivAt (fun a ↦ HK / 2 * ((sin a) ^ 2 + (sin b) ^ 2) - H * (cos a + cos b) + HJ / 2 * cos (a - b)) _ a :=
    (((((hasDerivAt_id' _).sin.fun_pow 2).add_const ((sin b) ^ 2)).const_mul (HK / 2)).fun_sub (((hasDerivAt_id' _).cos.add_const (cos b)).const_mul H)).fun_add (((hasDerivAt_id' _).sub_const b).cos.const_mul (HJ / 2))
  rw [hder.deriv]
  ring

/-- The derivative of the reduced energy e with respect to the second layer's angle b is HK sin b cos b + H sin b + (HJ/2) sin(a − b). -/
theorem energy_derivative_second_angle (a b HK HJ H : ℝ) (hHK : 0 < HK) (hHJ : 0 < HJ) (hH : 0 < H) :
    deriv (fun b ↦ HK / 2 * ((sin a) ^ 2 + (sin b) ^ 2) - H * (cos a + cos b) + HJ / 2 * cos (a - b)) b = HK * sin b * cos b + H * sin b + HJ / 2 * sin (a - b) := by
  have hder : HasDerivAt (fun b ↦ HK / 2 * ((sin a) ^ 2 + (sin b) ^ 2) - H * (cos a + cos b) + HJ / 2 * cos (a - b)) _ b :=
    (((((hasDerivAt_id' _).sin.fun_pow 2).const_add ((sin a) ^ 2)).const_mul (HK / 2)).fun_sub (((hasDerivAt_id' _).cos.const_add (cos a)).const_mul H)).fun_add (((hasDerivAt_id' _).const_sub a).cos.const_mul (HJ / 2))
  rw [hder.deriv]
  ring

/-- The antiparallel state a = 0, b = π has reduced energy −HJ/2, independent of the field. -/
theorem antiparallel_state_energy (HK HJ H : ℝ) (hHK : 0 < HK) (hHJ : 0 < HJ) (hH : 0 < H) :
    HK / 2 * ((sin 0) ^ 2 + (sin π) ^ 2) - H * (cos 0 + cos π) + HJ / 2 * cos (0 - π) = (-HJ) / 2 := by
  simp
  ring

/-- The parallel state a = b = 0 has reduced energy HJ/2 − 2H. -/
theorem parallel_state_energy (HK HJ H : ℝ) (hHK : 0 < HK) (hHJ : 0 < HJ) (hH : 0 < H) :
    HK / 2 * ((sin 0) ^ 2 + (sin 0) ^ 2) - H * (cos 0 + cos 0) + HJ / 2 * cos (0 - 0) = HJ / 2 - 2 * H := by
  simp
  ring

/-- At m = H/HS, the scissored energy relative to the antiparallel state, HK + HS m² − 2Hm, equals HK − H²/HS. -/
theorem scissored_minus_antiparallel_energy (HK H HS : ℝ) (hHK : 0 < HK) (hH : 0 < H) (hHS : 0 < HS) :
    HK + HS * (H / HS) ^ 2 - 2 * H * (H / HS) = HK - H ^ 2 / HS := by
  field_simp
  ring

/-- With HJ written as HS + HK, the scissored energy HK − HJ/2 − H²/HS minus the parallel energy HJ/2 − 2H equals −(HS − H)²/HS. -/
theorem scissored_minus_parallel_energy (HK H HS : ℝ) (hHK : 0 < HK) (hH : 0 < H) (hHS : 0 < HS) :
    HK - (HS + HK) / 2 - H ^ 2 / HS - ((HS + HK) / 2 - 2 * H) = (-(HS - H) ^ 2) / HS := by
  field_simp
  ring

/-- The square of the spin-flip field HJ/2, where the parallel and antiparallel energies cross, minus HK(HJ − HK), the expression for the squared spin-flop field, equals (HJ/2 − HK)². -/
theorem flip_field_sq_minus_flop_field_sq (HK HJ : ℝ) (hHK : 0 < HK) (hHJ : 0 < HJ) :
    (HJ / 2) ^ 2 - HK * (HJ - HK) = (HJ / 2 - HK) ^ 2 := by
  ring

/-- At moment m > 0 and with w = cos²((a + b)/2), the energy relative to the antiparallel state is written as HK w + (HJ + HK)m²/w − 2HK m² − 2Hm. At the boundary w = 1 this expression equals the scissored value gout = HK + (HJ − HK)m² − 2Hm. -/
theorem fixed_moment_energy_at_boundary_eq_scissored_energy (HK HJ H m gout : ℝ) (hHK : 0 < HK) (hHJ : 0 < HJ) (hH : 0 < H) (hm : 0 < m)
    (egout : gout = HK + (HJ - HK) * m ^ 2 - 2 * H * m) :
    HK * 1 + (HJ + HK) * m ^ 2 / 1 - 2 * HK * m ^ 2 - 2 * H * m = gout := by
  subst egout
  ring

/-- The square of the saturation field HJ − HK minus the square of the antiparallel stability limit Hup equals HJ(HJ − 3HK). -/
theorem saturation_field_sq_minus_stability_limit_sq (HK HJ Hup : ℝ) (hHK : 0 < HK) (hHJ : 0 < HJ) (eHup : Hup = √(HK * (HJ + HK))) :
    (HJ - HK) ^ 2 - Hup ^ 2 = HJ * (HJ - 3 * HK) := by
  subst eHup
  rw [Real.sq_sqrt (by positivity)]
  ring

/-- At m = (Hup − H)/(2HK), the expression 2Hup m − 2HK m² − 2Hm for the energy of the asymmetrically canted states relative to the antiparallel state equals (Hup − H)²/(2HK). -/
theorem canted_branch_energy_at_barrier_moment (HK HJ H Hup : ℝ) (hHK : 0 < HK) (hHJ : 0 < HJ) (hH : 0 < H)
    (eHup : Hup = √(HK * (HJ + HK))) :
    2 * √(HK * (HJ + HK)) * ((Hup - H) / (2 * HK)) - 2 * HK * ((Hup - H) / (2 * HK)) ^ 2 - 2 * H * ((Hup - H) / (2 * HK)) = (Hup - H) ^ 2 / (2 * HK) := by
  subst eHup
  field_simp
  ring

end EnergyIdentitiesForSpinFlopAnd
